import Mathlib

/-!
# Misfit dislocations in a strained film: steps toward the critical thickness

A film of thickness hs, compressed by the misfit fs, lies on a substrate. Both are linearly elastic and isotropic, with shear modulus Gs and Poisson ratio nus; Ms = 2Gs(1+nus)/(1−nus) is the biaxial modulus. A misfit dislocation has a Burgers vector of length bs at angle bet to its line; cls is the cosine of the angle between that vector and the in-plane perpendicular to the line. Per unit length, the dislocation costs Ks·ln(hs/rs), with inner cutoff radius rs and prefactor Ks = Gs·bs²(1−nus·cos²bet)/(4π(1−nus)), and releases Ms·fs·bs·hs·cls. The length As is Ks/(Ms·bs·cls). The critical thickness is the larger thickness at which cost and release balance, expressed through the Lambert function, the inverse of w·exp(w) for real w. Two perpendicular dislocation arrays, assumed to interact only through the mean strain, relieve the strain ds in both in-plane directions.
-/

open Real

namespace MisfitDislocationsInAStrainedFilm

/-- The self-energy prefactor divided by the product of the biaxial modulus, bs and cls equals bs(1−nus·cos²bet)/(8π(1+nus)·cls). The shear modulus cancels from this length. -/
theorem length_scale_independent_of_shear_modulus (Gs bs nus bet cls : ℝ) (hGs : 0 < Gs) (hbs : 0 < bs) (hnus : 0 < nus) (hbet : 0 < bet)
    (hcls : 0 < cls) (hne : 2 * Gs * (1 + nus) / (1 - nus) * bs * cls ≠ 0)
    (hne1 : 4 * π * (1 - nus) ≠ 0) (hne2 : 1 - nus ≠ 0) :
    Gs * bs ^ 2 * (1 - nus * (cos bet) ^ 2) / (4 * π * (1 - nus)) / (2 * Gs * (1 + nus) / (1 - nus) * bs * cls) = bs * (1 - nus * (cos bet) ^ 2) / (8 * π * (1 + nus) * cls) := by
  field_simp
  ring

/-- The net energy per unit length of a misfit segment, Ks(ln(hs/rs) − fs·hs/As), has the derivative Ks(1/hs − fs/As) with respect to the film thickness hs. -/
theorem segment_energy_derivative_in_thickness (hs rs fs As Ks : ℝ) (hhs : 0 < hs) (hrs : 0 < rs) (hfs : 0 < fs) (hAs : 0 < As)
    (hKs : 0 < Ks) :
    deriv (fun hs ↦ Ks * (log (hs / rs) - fs * hs / As)) hs = Ks * (1 / hs - fs / As) := by
  have hder : HasDerivAt (fun hs ↦ Ks * (log (hs / rs) - fs * hs / As)) _ hs :=
    ((((hasDerivAt_id' _).div_const rs).log (by positivity)).fun_sub (((hasDerivAt_id' _).const_mul fs).div_const As)).const_mul Ks
  rw [hder.deriv]
  field_simp

/-- The function w·exp(w), whose inverse is the Lambert function, has the derivative (1+w)·exp(w) with respect to w. -/
theorem derivative_of_w_mul_exp_w (w : ℝ) :
    deriv (fun w ↦ w * exp w) w = (1 + w) * exp w := by
  have hder : HasDerivAt (fun w ↦ w * exp w) _ w :=
    (hasDerivAt_id' _).fun_mul (hasDerivAt_id' _).exp
  rw [hder.deriv]
  ring

/-- The energy per unit area of a film with two perpendicular dislocation arrays is Ms((fs−ds)²·hs + 2As·ds·ln(hs/rs)). Its derivative with respect to the relieved strain ds is 2Ms·hs times the difference between (As/hs)·ln(hs/rs) and the residual elastic strain fs−ds. -/
theorem array_energy_derivative_in_relieved_strain (hs rs fs As Ms ds : ℝ) (hhs : 0 < hs) (hrs : 0 < rs) (hfs : 0 < fs) (hAs : 0 < As)
    (hMs : 0 < Ms) (hds : 0 < ds) :
    deriv (fun ds ↦ Ms * ((fs - ds) ^ 2 * hs + 2 * As * ds * log (hs / rs))) ds = 2 * Ms * hs * (As / hs * log (hs / rs) - (fs - ds)) := by
  have hder : HasDerivAt (fun ds ↦ Ms * ((fs - ds) ^ 2 * hs + 2 * As * ds * log (hs / rs))) _ ds :=
    (((((hasDerivAt_id' _).const_sub fs).fun_pow 2).mul_const hs).fun_add (((hasDerivAt_id' _).const_mul (2 * As)).mul_const (log (hs / rs)))).const_mul Ms
  rw [hder.deriv]
  field_simp
  ring

end MisfitDislocationsInAStrainedFilm
